import Mathlib

/-!
# Resistance penalty of a nucleation layer in a cylindrical plug

A cylindrical plug has a core of bulk-fill metal and a nucleation layer lining its insulated side wall. Both metals are ohmic and uniform, the end faces are equipotentials, and core and layer conduct in parallel along the axis. The reference is the same hole filled with bulk-fill metal alone.

tau is the layer thickness divided by the hole radius, and fx = 1 − (1 − tau)² is the layer's share of the cross-section. s is the resistivity of the bulk-fill metal divided by that of the layer, and u = 1/s is the inverse ratio. Gu is the plug's resistance divided by the reference resistance. The penalty, the fractional rise in resistance over the reference, is (1 − s)·fx / (1 − (1 − s)·fx).
-/

open Real

namespace ResistancePenaltyOfANucleationLayer

/-- One plus the fractional resistance penalty equals the resistance ratio of two parallel conductors, u / (u(1 − tau)² + fx). -/
theorem one_add_penalty_eq_resistance_ratio (tau u fx Gu : ℝ) (htau : 0 < tau) (hu : 0 < u) (hne : u * (1 - tau) ^ 2 + fx ≠ 0)
    (hne1 : 1 - (1 - 1 / u) * (1 - (1 - tau) ^ 2) ≠ 0) (efx : fx = 1 - (1 - tau) ^ 2)
    (eGu : Gu = u / (u * (1 - tau) ^ 2 + fx)) :
    1 + (1 - 1 / u) * (1 - (1 - tau) ^ 2) / (1 - (1 - 1 / u) * (1 - (1 - tau) ^ 2)) = Gu := by
  subst eGu efx
  grind

/-- When the layer is as thick as the hole radius, so that it fills the whole hole, the penalty formula gives (1 − s)/s. -/
theorem penalty_of_closed_core (s : ℝ) (hs : 0 < s) (hne : 1 - (1 - s) * (1 - (1 - 1) ^ 2) ≠ 0) :
    (1 - s) * (1 - (1 - 1) ^ 2) / (1 - (1 - s) * (1 - (1 - 1) ^ 2)) = (1 - s) / s := by
  ring

end ResistancePenaltyOfANucleationLayer
